import Mathlib

/-!
# Pairwise annihilation of threading dislocations with an excess of one sign

Threading dislocations in a growing crystal have two opposite Burgers vectors, with uniform, dilute densities ρ₊ (majority) and ρ₋ (minority). These change only by pairwise annihilation: dρ₊/dh = dρ₋/dh = −Cρ₊ρ₋, where h is the thickness grown and C a constant length. The excess g = ρ₊−ρ₋ is conserved and taken positive. The solution is ρ₊ = g/(1−exp(−s)), ρ₋ = g/(exp(s)−1), where s = Cg(h+h₀) is the reduced thickness and the offset h₀ > 0 is fixed by the seed densities.

The symbols p1, p2, p3 are the total densities ρ₊+ρ₋ on three equally spaced slices, in order of height. Their minority-to-majority ratios qᵢ = (pᵢ−g)/(pᵢ+g) obey q₁q₃ = q₂², which gives g² = p2·N/(p1+p3−2·p2), with N = 2·p1·p3−p2·(p1+p3). The theorems verify algebraic steps of this derivation.
-/

open Real

namespace PairwiseAnnihilationOfThreadingDislocationsWith

/-- The majority density g/(1 − exp(−s)) and the minority density g/(exp(s) − 1) differ by the excess g at every positive reduced thickness s. -/
theorem majority_minus_minority_eq_excess (g s : ℝ) (hg : 0 < g) (hs : 0 < s) (hne : 1 - exp (-s) ≠ 0) (hne1 : exp s - 1 ≠ 0) :
    g / (1 - exp (-s)) - g / (exp s - 1) = g := by
  simp only [Real.exp_add, Real.exp_sub, Real.exp_neg]
  field_simp

/-- The minority density g/(exp(s) − 1) divided by the majority density g/(1 − exp(−s)) equals exp(−s). -/
theorem minority_to_majority_ratio_eq_exp_neg (g s : ℝ) (hg : 0 < g) (hs : 0 < s) (hne : g / (1 - exp (-s)) ≠ 0) (hne1 : exp s - 1 ≠ 0)
    (hne2 : 1 - exp (-s) ≠ 0) :
    g / (exp s - 1) / (g / (1 - exp (-s))) = exp (-s) := by
  simp only [Real.exp_add, Real.exp_sub, Real.exp_neg]
  field_simp

/-- With denominators cleared, the two sides of the condition q₁q₃ = q₂² differ by 2g times 2·p2·(p1·p3 + g²) − (p1 + p3)·(p2² + g²), an expression linear in g². -/
theorem three_slice_condition_factorization (g p1 p2 p3 : ℝ) (hg : 0 < g) (hp1 : 0 < p1) (hp2 : 0 < p2) (hp3 : 0 < p3) :
    (p1 - g) * (p3 - g) * (p2 + g) ^ 2 - (p1 + g) * (p3 + g) * (p2 - g) ^ 2 = 2 * g * (2 * p2 * (p1 * p3 + g ^ 2) - (p1 + p3) * (p2 ^ 2 + g ^ 2)) := by
  ring

/-- For positive total densities, the numerator N = 2·p1·p3 − p2·(p1 + p3) in the formula for the squared excess equals p1·p2·p3 times 2/p2 − 1/p1 − 1/p3, the negative of the second difference of the reciprocal densities. -/
theorem excess_numerator_via_reciprocal_densities (p1 p2 p3 : ℝ) (hp1 : 0 < p1) (hp2 : 0 < p2) (hp3 : 0 < p3) :
    2 * p1 * p3 - p2 * (p1 + p3) = p1 * p2 * p3 * (2 / p2 - 1 / p1 - 1 / p3) := by
  field_simp
  ring

end PairwiseAnnihilationOfThreadingDislocationsWith
